import Mathlib

/-!
# Capture of mobile donors by oppositely charged acceptors

Mobile donors diffuse and drift toward fixed acceptors of opposite charge in a semiconductor and pair with them irreversibly.

Around one isolated acceptor, r is the distance from it, a the capture radius, where the donor density is zero, and n the donor density far away. Ds is the donors' diffusion coefficient, and L the distance at which the attraction energy equals kBT in magnitude.

For many acceptors, t is the time, s the initial donor density, M the initial acceptor density minus s, and K the capture coefficient: pairs form at the rate K times the densities of unpaired donors and unpaired acceptors.

b is 1/(kBT) and Em the migration energy, with Ds proportional to exp(−Em·b). Permittivity and acceptor density are independent of temperature. For a much smaller than L and donors much fewer than acceptors, the decay time is then proportional to exp(Em·b)/b.
-/

open Real

namespace CaptureOfMobileDonorsByOppositely

/-- For the donor density n·(1 − exp(−L·(1/a − 1/r)))/(1 − exp(−L/a)), the inward current of diffusion and drift through a sphere of radius r is 4π·Ds·L·n/(1 − exp(−L/a)). It is the same at every r. -/
theorem inward_current_of_steady_donor_profile (r a L Ds n : ℝ) (hr : 0 < r) (ha : 0 < a) (hL : 0 < L) (hDs : 0 < Ds) (hn : 0 < n)
    (hne : 1 - exp ((-L) / a) ≠ 0) :
    4 * π * r ^ 2 * Ds * (deriv (fun r ↦ n * (1 - exp ((-L) * (1 / a - 1 / r))) / (1 - exp ((-L) / a))) r + L / r ^ 2 * n * (1 - exp ((-L) * (1 / a - 1 / r))) / (1 - exp ((-L) / a))) = 4 * π * Ds * L * n / (1 - exp ((-L) / a)) := by
  have hder : HasDerivAt (fun r ↦ n * (1 - exp ((-L) * (1 / a - 1 / r))) / (1 - exp ((-L) / a))) _ r :=
    ((((((hasDerivAt_const _ 1).fun_div (hasDerivAt_id' _) (by positivity)).const_sub (1 / a)).const_mul (-L)).exp.const_sub 1).const_mul n).div_const (1 - exp ((-L) / a))
  rw [hder.deriv]
  field_simp
  ring

/-- The unpaired donor density s·M·exp(−K·M·t)/(M + s − s·exp(−K·M·t)) changes in time at the rate −K times itself times the unpaired acceptor density, which is M plus the donor density. -/
theorem donor_density_satisfies_pairing_rate_equation (t K M s : ℝ) (ht : 0 < t) (hK : 0 < K) (hM : 0 < M) (hs : 0 < s)
    (hne : M + s - s * exp ((-K) * M * t) ≠ 0) :
    deriv (fun t ↦ s * M * exp ((-K) * M * t) / (M + s - s * exp ((-K) * M * t))) t = (-K) * (s * M * exp ((-K) * M * t) / (M + s - s * exp ((-K) * M * t))) * (M + s * M * exp ((-K) * M * t) / (M + s - s * exp ((-K) * M * t))) := by
  have hder : HasDerivAt (fun t ↦ s * M * exp ((-K) * M * t) / (M + s - s * exp ((-K) * M * t))) _ t :=
    (((hasDerivAt_id' _).const_mul ((-K) * M)).exp.const_mul (s * M)).fun_div ((((hasDerivAt_id' _).const_mul ((-K) * M)).exp.const_mul s).const_sub (M + s)) hne
  rw [hder.deriv]
  grind

/-- The derivative of the logarithm of exp(Em·b)/b with respect to b is Em − 1/b, the migration energy minus kBT. -/
theorem log_slope_of_decay_time_temperature_factor (b Em : ℝ) (hb : 0 < b) (hEm : 0 < Em) :
    deriv (fun b ↦ log (exp (Em * b) / b)) b = Em - 1 / b := by
  have hder : HasDerivAt (fun b ↦ log (exp (Em * b) / b)) _ b :=
    (((hasDerivAt_id' _).const_mul Em).exp.fun_div (hasDerivAt_id' _) (by positivity)).log (by positivity)
  rw [hder.deriv]
  field_simp

end CaptureOfMobileDonorsByOppositely
